import Mathlib

/-!
# Elmore delay of a chain of through-silicon vias

A driver of resistance rd feeds a vertical chain of n through-silicon vias, each with uniformly distributed resistance r and capacitance cv, and a load capacitance cp at its upper end (tier). Inductance and leakage are neglected. The Elmore delay is the time integral of 1 − v/V₀, for the voltage v after a source step V₀. At tier k it is taken as given:

rd·n·(cv + cp) + r·cv·k(2n − k)/2 + r·cp·k(2n − k + 1)/2.

Along a via, y is the distance, in via lengths, below a point where the Laplace-transformed voltage and upward current are u0 and j0; gg is the propagation constant, with gg² = s·r·cv for Laplace variable s.

A via of length h has core radius aa and an insulating liner of thickness bb and permittivity ε, so cv = 2πεh/ln(1 + bb/aa).
-/

open Real

namespace ElmoreDelayOfAChainOf

/-- The line voltage U = u0·cosh(gg·y) + r·j0·sinh(gg·y)/gg and current J = gg·u0·sinh(gg·y)/r + j0·cosh(gg·y) satisfy Ohm's law along the via, dU/dy = r·J. -/
theorem line_voltage_derivative_eq_resistance_mul_current (r y gg u0 j0 : ℝ) (hr : 0 < r) (hy : 0 < y) (hgg : 0 < gg) (hu0 : 0 < u0) (hj0 : 0 < j0) :
    deriv (fun y ↦ u0 * cosh (gg * y) + r * j0 * sinh (gg * y) / gg) y = r * (gg * u0 * sinh (gg * y) / r + j0 * cosh (gg * y)) := by
  have hder : HasDerivAt (fun y ↦ u0 * cosh (gg * y) + r * j0 * sinh (gg * y) / gg) _ y :=
    (((hasDerivAt_id' _).const_mul gg).cosh.const_mul u0).fun_add ((((hasDerivAt_id' _).const_mul gg).sinh.const_mul (r * j0)).div_const gg)
  rw [hder.deriv]
  field_simp

/-- The line current J = gg·u0·sinh(gg·y)/r + j0·cosh(gg·y) and voltage U = u0·cosh(gg·y) + r·j0·sinh(gg·y)/gg satisfy dJ/dy = (gg²/r)·U. -/
theorem line_current_derivative_proportional_to_voltage (r y gg u0 j0 : ℝ) (hr : 0 < r) (hy : 0 < y) (hgg : 0 < gg) (hu0 : 0 < u0) (hj0 : 0 < j0) :
    deriv (fun y ↦ gg * u0 * sinh (gg * y) / r + j0 * cosh (gg * y)) y = gg ^ 2 / r * (u0 * cosh (gg * y) + r * j0 * sinh (gg * y) / gg) := by
  have hder : HasDerivAt (fun y ↦ gg * u0 * sinh (gg * y) / r + j0 * cosh (gg * y)) _ y :=
    ((((hasDerivAt_id' _).const_mul gg).sinh.const_mul (gg * u0)).div_const r).fun_add (((hasDerivAt_id' _).const_mul gg).cosh.const_mul j0)
  rw [hder.deriv]
  field_simp

/-- The Elmore delay expressions for tier n and tier 1, each written without their common driver term, differ by r·cv·(n − 1)²/2 + r·cp·n(n − 1)/2. -/
theorem skew_between_first_and_top_tier (r cv cp n : ℝ) (hr : 0 < r) (hcv : 0 < cv) (hcp : 0 < cp) (hn : 0 < n) :
    r * cv * n ^ 2 / 2 + r * cp * n * (n + 1) / 2 - (r * cv * 1 * (2 * n - 1) / 2 + r * cp * 1 * (2 * n - 1 + 1) / 2) = r * cv * (n - 1) ^ 2 / 2 + r * cp * n * (n - 1) / 2 := by
  ring

/-- The Elmore delay expression for the top tier equals A·n² + B·n, with A = r(cv + cp)/2 and B = rd(cv + cp) + r·cp/2. -/
theorem top_delay_quadratic_in_number_of_tiers (r cv cp rd n : ℝ) (hr : 0 < r) (hcv : 0 < cv) (hcp : 0 < cp) (hrd : 0 < rd) (hn : 0 < n) :
    rd * n * (cv + cp) + r * cv * n ^ 2 / 2 + r * cp * n * (n + 1) / 2 = r * (cv + cp) / 2 * n ^ 2 + (rd * (cv + cp) + r * cp / 2) * n := by
  ring

/-- At fixed liner thickness, aa times the derivative with respect to aa of the via capacitance's geometric factor 1/ln(1 + bb/aa) equals bb/[(aa + bb)·ln²(1 + bb/aa)]. -/
theorem capacitance_factor_derivative_in_core_radius (aa bb : ℝ) (haa : 0 < aa) (hbb : 0 < bb) (hne : log (1 + bb / aa) ≠ 0)
    (hne1 : (aa + bb) * (log (1 + bb / aa)) ^ 2 ≠ 0) :
    aa * deriv (fun aa ↦ 1 / log (1 + bb / aa)) aa = bb / ((aa + bb) * (log (1 + bb / aa)) ^ 2) := by
  have hder : HasDerivAt (fun aa ↦ 1 / log (1 + bb / aa)) _ aa :=
    (hasDerivAt_const _ 1).fun_div ((((hasDerivAt_const _ bb).fun_div (hasDerivAt_id' _) (by positivity)).const_add 1).log (by positivity)) hne
  rw [hder.deriv]
  field_simp
  ring

end ElmoreDelayOfAChainOf
